import Mathlib

/-!
# Finite-length conductivity of a grey phonon gas

A heat current flows along z through a simulated crystal, from a source at 0 to a sink at distance d. All phonons have the same speed V and the same bulk mean free path. C is the heat capacity per volume, and the temperature is linear, with value T0 at the source and gradient G = dT/dz. For the reservoir path, bulk scattering is switched off and only carriers moving along z are considered, half in each direction; z is the position of the plane they cross.

For the conductivity κ of a cell of length L, the premise is the line 1/κ = g + w/L. Here g is the inverse conductivity of the infinite crystal, w is the slope of 1/κ against 1/L, and X1 and X2 are the lengths of two cells, measured in the same way.
-/

open Real

namespace FiniteLengthConductivityOfAGrey

/-- The net heat flux through the plane at z carried by carriers that start at the source and the sink equals the net heat flux carried by carriers that start at a distance d/2 on either side of the plane. -/
theorem beam_heat_flux_eq_heat_flux_from_half_distance (d z C V G T0 : ℝ) (hd : 0 < d) (hz : 0 < z) (hC : 0 < C) (hV : 0 < V) :
    V * C / 2 * (T0 - (T0 + G * d)) = V * C / 2 * (T0 + G * (z - d / 2) - (T0 + G * (z + d / 2))) := by
  ring

/-- For two cells of different length on the line 1/κ = g + w/L, the difference of the lengths divided by the difference of the ratios L/κ equals the conductivity 1/g of the infinite crystal. -/
theorem bulk_conductivity_from_two_cell_lengths (w g X1 X2 : ℝ) (hw : 0 < w) (hg : 0 < g) (hX1 : 0 < X1) (hX2 : 0 < X2)
    (hne : X2 * (g + w / X2) - X1 * (g + w / X1) ≠ 0) :
    (X2 - X1) / (X2 * (g + w / X2) - X1 * (g + w / X1)) = 1 / g := by
  grind

end FiniteLengthConductivityOfAGrey
